import Mathlib

/-!
# Sharing of wave number and frequency between the charge and spin modes of a ν = 2 quantum Hall edge

Two quantum Hall edge channels of opposite spin move in the same direction with linear dispersion and bare velocity vs. A contact interaction of strength g couples their densities and defines the velocity ws = g/(2πħ). The collective modes are a charge mode of velocity vs + ws and a spin mode of velocity vs − ws. In the spectral function, an added electron shares its wave number qs (measured from the Fermi point) and its angular frequency om (energy over ħ, measured from the chemical potential) between these modes. The wave number of the charge mode is k1, and that of the spin mode is k2. The theorems take vs, ws, qs and om positive and assume

k1 = (om − (vs − ws)·qs)/(2·ws),
k2 = ((vs + ws)·qs − om)/(2·ws).

They check algebraically that these values satisfy momentum and energy conservation.
-/

open Real

namespace SharingOfWaveNumberAndFrequency

/-- The given wave numbers k1 of the charge mode and k2 of the spin mode add up to the electron's wave number qs. -/
theorem mode_wave_numbers_sum_to_electron_wave_number (vs ws qs om k1 k2 : ℝ) (hvs : 0 < vs) (hws : 0 < ws) (hqs : 0 < qs) (hom : 0 < om)
    (ek1 : k1 = (om - (vs - ws) * qs) / (2 * ws))
    (ek2 : k2 = ((vs + ws) * qs - om) / (2 * ws)) :
    k1 + k2 = qs := by
  subst ek2 ek1
  field_simp
  ring

/-- For the given k1 and k2, the charge-mode frequency (vs + ws)·k1 and the spin-mode frequency (vs − ws)·k2 add up to the electron's angular frequency om. -/
theorem mode_frequencies_sum_to_electron_frequency (vs ws qs om k1 k2 : ℝ) (hvs : 0 < vs) (hws : 0 < ws) (hqs : 0 < qs) (hom : 0 < om)
    (ek1 : k1 = (om - (vs - ws) * qs) / (2 * ws))
    (ek2 : k2 = ((vs + ws) * qs - om) / (2 * ws)) :
    (vs + ws) * k1 + (vs - ws) * k2 = om := by
  subst ek2 ek1
  field_simp
  ring

end SharingOfWaveNumberAndFrequency
